import Mathlib

/-!
# Mass and frequency derivatives of the Fröhlich polaron energy

An electron in a parabolic band couples to one dispersionless phonon branch (Fröhlich polaron). Its ground-state energy at zero total momentum, measured from the bottom of the bare band, is taken as E = ħω·e(α), with the quadratic energy curve e(x) = −x − c2·x².

Here mb is the band mass, om the phonon angular frequency ω, hb the reduced Planck constant ħ, and xa the dimensionless coupling constant α = gg·lam²·√mb/om^(3/2). The factor lam scales the electron–phonon interaction amplitude, and gg is the remaining positive prefactor in α, independent of mb, om and lam. The positive number c2 is minus the coefficient of x² in e(x), and x is the variable of that curve.
-/

open Real

namespace MassAndFrequencyDerivativesOfThe

/-- For the quadratic energy curve, −mb·∂E/∂mb equals −½·ħω·α·e′(α). The derivative is taken at fixed phonon frequency and fixed interaction amplitude. -/
theorem neg_mass_mul_deriv_energy_eq_neg_half_coupling_mul_slope (mb om hb lam c2 gg xa : ℝ) (hmb : 0 < mb) (hom : 0 < om) (hhb : 0 < hb) (hlam : 0 < lam)
    (hc2 : 0 < c2) (hgg : 0 < gg) (exa : xa = gg * lam ^ 2 * √mb / (√om) ^ 3) :
    (-mb) * deriv (fun mb ↦ hb * om * ((-(gg * lam ^ 2 * √mb / (√om) ^ 3)) - c2 * (gg * lam ^ 2 * √mb / (√om) ^ 3) ^ 2)) mb = (-hb) * om * xa * deriv (fun x ↦ (-x) - c2 * x ^ 2) xa / 2 := by
  subst exa
  have hder1 : HasDerivAt (fun mb ↦ hb * om * ((-(gg * lam ^ 2 * √mb / (√om) ^ 3)) - c2 * (gg * lam ^ 2 * √mb / (√om) ^ 3) ^ 2)) _ mb :=
    (((((hasDerivAt_id' _).sqrt (by positivity)).const_mul (gg * lam ^ 2)).div_const ((√om) ^ 3)).fun_neg.fun_sub ((((((hasDerivAt_id' _).sqrt (by positivity)).const_mul (gg * lam ^ 2)).div_const ((√om) ^ 3)).fun_pow 2).const_mul c2)).const_mul (hb * om)
  have hder2 : HasDerivAt (fun x ↦ (-x) - c2 * x ^ 2) _ (gg * lam ^ 2 * √mb / (√om) ^ 3) :=
    (hasDerivAt_id' _).fun_neg.fun_sub (((hasDerivAt_id' _).fun_pow 2).const_mul c2)
  rw [hder1.deriv, hder2.deriv]
  grind

/-- For the quadratic energy curve, ω·∂E/∂ω equals ħω·(e(α) − (3/2)·α·e′(α)). The derivative is taken at fixed band mass and fixed interaction amplitude. -/
theorem frequency_mul_deriv_energy_eq_curve_sub_coupling_mul_slope (mb om hb lam c2 gg xa : ℝ) (hmb : 0 < mb) (hom : 0 < om) (hhb : 0 < hb) (hlam : 0 < lam)
    (hc2 : 0 < c2) (hgg : 0 < gg) (exa : xa = gg * lam ^ 2 * √mb / (√om) ^ 3) :
    om * deriv (fun om ↦ hb * om * ((-(gg * lam ^ 2 * √mb / (√om) ^ 3)) - c2 * (gg * lam ^ 2 * √mb / (√om) ^ 3) ^ 2)) om = hb * om * ((-xa) - c2 * xa ^ 2 - 3 * xa * deriv (fun x ↦ (-x) - c2 * x ^ 2) xa / 2) := by
  subst exa
  have hder1 : HasDerivAt (fun om ↦ hb * om * ((-(gg * lam ^ 2 * √mb / (√om) ^ 3)) - c2 * (gg * lam ^ 2 * √mb / (√om) ^ 3) ^ 2)) _ om :=
    ((hasDerivAt_id' _).const_mul hb).fun_mul (((hasDerivAt_const _ (gg * lam ^ 2 * √mb)).fun_div (((hasDerivAt_id' _).sqrt (by positivity)).fun_pow 3) (by positivity)).fun_neg.fun_sub ((((hasDerivAt_const _ (gg * lam ^ 2 * √mb)).fun_div (((hasDerivAt_id' _).sqrt (by positivity)).fun_pow 3) (by positivity)).fun_pow 2).const_mul c2))
  have hder2 : HasDerivAt (fun x ↦ (-x) - c2 * x ^ 2) _ (gg * lam ^ 2 * √mb / (√om) ^ 3) :=
    (hasDerivAt_id' _).fun_neg.fun_sub (((hasDerivAt_id' _).fun_pow 2).const_mul c2)
  rw [hder1.deriv, hder2.deriv]
  grind

end MassAndFrequencyDerivativesOfThe
